import Mathlib

/-!
# Potential and inner-electrode field of a resistive film at a chip corner

A resistive film on a chip corner forms a quarter annulus with inner radius a and radial width w. The inner electrode is at potential v and the outer one, at radius a + w, is at zero; a, w and v are positive. The film is a uniform ohmic sheet in a steady state. No current passes into the chip or across the two bounding radii.

Under these premises the potential at distance r from the centre of the arcs is φ(r) = v·log((a + w)/r)/log(1 + w/a), with log the natural logarithm. The theorems take this form as given. The outward radial field is −dφ/dr. Es = v/(a·log(1 + w/a)) is the field at the inner electrode, and gs = (w/a)/((1 + w/a)·log(1 + w/a)) is minus its logarithmic sensitivity to the width w.
-/

open Real

namespace PotentialAndInnerElectrodeFieldOf

/-- At the inner electrode, r = a, the logarithmic potential φ equals the applied voltage v. -/
theorem potential_at_inner_electrode_eq_applied_voltage (a w v : ℝ) (ha : 0 < a) (hw : 0 < w) (hv : 0 < v) (hne : log (1 + w / a) ≠ 0) :
    v * log ((a + w) / a) / log (1 + w / a) = v := by
  grind

/-- The outward radial field −dφ/dr at r = a equals Es = v/(a·log(1 + w/a)). -/
theorem radial_field_at_inner_electrode (a w v Es : ℝ) (ha : 0 < a) (hw : 0 < w) (hv : 0 < v) (hne : a * log (1 + w / a) ≠ 0)
    (hne1 : log (1 + w / a) ≠ 0) (eEs : Es = v / (a * log (1 + w / a))) :
    -deriv (fun r ↦ v * log ((a + w) / r) / log (1 + w / a)) a = Es := by
  subst eEs
  have hder : HasDerivAt (fun r ↦ v * log ((a + w) / r) / log (1 + w / a)) _ a :=
    ((((hasDerivAt_const _ (a + w)).fun_div (hasDerivAt_id' _) (by positivity)).log (by positivity)).const_mul v).div_const (log (1 + w / a))
  rw [hder.deriv]
  field_simp
  ring

/-- At fixed inner radius a and voltage v, the logarithmic sensitivity of the inner-electrode field to the film width, w·∂(log Es)/∂w, equals −gs. -/
theorem log_sensitivity_of_inner_field_to_film_width (a w v gs : ℝ) (ha : 0 < a) (hw : 0 < w) (hv : 0 < v)
    (hne : (1 + w / a) * log (1 + w / a) ≠ 0) (hne1 : a * log (1 + w / a) ≠ 0)
    (egs : gs = w / a / ((1 + w / a) * log (1 + w / a))) :
    w * deriv (fun w ↦ log (v / (a * log (1 + w / a)))) w = -gs := by
  subst egs
  have hder : HasDerivAt (fun w ↦ log (v / (a * log (1 + w / a)))) _ w :=
    ((hasDerivAt_const _ v).fun_div (((((hasDerivAt_id' _).div_const a).const_add 1).log (by positivity)).const_mul a) hne1).log (by positivity)
  rw [hder.deriv]
  field_simp
  ring

end PotentialAndInnerElectrodeFieldOf
